import Mathlib

/-!
# Hot plateau between the reaction front and the thermal front in an adiabatic bed

Gas carrying a reactant flows at superficial inlet velocity u into a fresh adiabatic bed at the same temperature. Gas and solid share one temperature; heat capacities are constant; void storage and axial conduction are neglected. cz is the inlet reactant concentration and Cg the gas heat capacity, both per inlet gas volume; qb is the bed's reactant capacity and Cb its heat capacity, both per bed volume; H is the heat released per mole of reactant. The reaction front moves at wr = u·cz/qb, the thermal front at wT = u·Cg/Cb. For wT > wr, a hot plateau of temperature rise DT lies between them. Uptake q follows ∂q/∂t = k·c·(qb − q), where c is the reactant flux divided by u. The front profile is f = c/cz = q/qb, at position z relative to its midpoint. L is the bed length.
-/

open Real

namespace HotPlateauBetweenTheReactionFront

/-- The profile f = 1/(1 + exp(k·qb·z/u)), travelling at speed wr, satisfies the rate law for the uptake of reactant. -/
theorem logistic_front_satisfies_rate_law (u cz qb k z f wr : ℝ) (hu : 0 < u) (hcz : 0 < cz) (hqb : 0 < qb) (hk : 0 < k)
    (ef : f = 1 / (1 + exp (k * qb * z / u))) (ewr : wr = u * cz / qb) :
    (-wr) * qb * deriv (fun z ↦ 1 / (1 + exp (k * qb * z / u))) z = k * cz * f * qb * (1 - f) := by
  subst ewr ef
  have hder : HasDerivAt (fun z ↦ 1 / (1 + exp (k * qb * z / u))) _ z :=
    (hasDerivAt_const _ 1).fun_div ((((hasDerivAt_id' _).const_mul (k * qb)).div_const u).exp.const_add 1) (by positivity)
  rw [hder.deriv]
  field_simp
  ring

/-- The excess temperature u·cz·H/(Cb·(wT − wr))·(1 − f), travelling with the logistic reaction front f, satisfies the enthalpy balance. -/
theorem travelling_temperature_profile_satisfies_enthalpy_balance (u cz qb Cb Cg H k z wT wr : ℝ) (hu : 0 < u) (hcz : 0 < cz) (hqb : 0 < qb) (hCb : 0 < Cb)
    (hCg : 0 < Cg) (hH : 0 < H) (hk : 0 < k) (hne : Cb * (u * Cg / Cb - u * cz / qb) ≠ 0)
    (ewT : wT = u * Cg / Cb) (ewr : wr = u * cz / qb) :
    Cb * (wT - wr) * deriv (fun z ↦ u * cz * H / (Cb * (u * Cg / Cb - u * cz / qb)) * (1 - 1 / (1 + exp (k * qb * z / u)))) z = (-H) * wr * qb * deriv (fun z ↦ 1 / (1 + exp (k * qb * z / u))) z := by
  subst ewr ewT
  have hder1 : HasDerivAt (fun z ↦ u * cz * H / (Cb * (u * Cg / Cb - u * cz / qb)) * (1 - 1 / (1 + exp (k * qb * z / u)))) _ z :=
    (((hasDerivAt_const _ 1).fun_div ((((hasDerivAt_id' _).const_mul (k * qb)).div_const u).exp.const_add 1) (by positivity)).const_sub 1).const_mul (u * cz * H / (Cb * (u * Cg / Cb - u * cz / qb)))
  have hder2 : HasDerivAt (fun z ↦ 1 / (1 + exp (k * qb * z / u))) _ z :=
    (hasDerivAt_const _ 1).fun_div ((((hasDerivAt_id' _).const_mul (k * qb)).div_const u).exp.const_add 1) (by positivity)
  rw [hder1.deriv, hder2.deriv]
  grind

/-- The reciprocal of the plateau rise DT is the difference of the reciprocals of two limiting rises: cz·H/Cg, where the gas flux takes up all the heat, and qb·H/Cb, where all the heat stays where it is released. -/
theorem reciprocal_plateau_rise_eq_difference_of_reciprocal_limiting_rises (u cz qb Cb Cg H wT wr DT : ℝ) (hu : 0 < u) (hcz : 0 < cz) (hqb : 0 < qb) (hCb : 0 < Cb)
    (hCg : 0 < Cg) (hH : 0 < H) (hne : Cb * (wT - wr) ≠ 0) (hne1 : DT ≠ 0)
    (ewT : wT = u * Cg / Cb) (ewr : wr = u * cz / qb)
    (eDT : DT = u * cz * H / (Cb * (wT - wr))) :
    1 / DT = Cg / (cz * H) - Cb / (qb * H) := by
  subst eDT ewr ewT
  field_simp

/-- With a sharp reaction front, the heat per cross-section that the hot gas carries out of the bed between the times L/wT and L/wr equals the full heat of reaction of the bed, qb·L·H. -/
theorem heat_carried_out_eq_reaction_heat_of_bed (u cz qb Cb Cg H L wT wr DT : ℝ) (hu : 0 < u) (hcz : 0 < cz) (hqb : 0 < qb)
    (hCb : 0 < Cb) (hCg : 0 < Cg) (hH : 0 < H) (hL : 0 < L) (hne : Cb * (wT - wr) ≠ 0)
    (ewT : wT = u * Cg / Cb) (ewr : wr = u * cz / qb)
    (eDT : DT = u * cz * H / (Cb * (wT - wr))) :
    u * Cg * DT * (L / wr - L / wT) = qb * L * H := by
  subst eDT ewr ewT
  grind

end HotPlateauBetweenTheReactionFront
